import Mathlib

/-!
# Output charging and delay polynomial in a ring of RC inverters

Identical inverters form a closed ring. Each switches when its input crosses half the supply voltage, and drives its output through a resistance R into a constant capacitance C. Voltages are measured from the switching threshold in units of half the supply voltage, so the upper rail is at 1.

For a rising output, t is the time since the input crossed the threshold, divided by RC, and a is the distance of the output below the threshold at that crossing. The output voltage is then 1 − (1 + a)e^(−t).

In a ring of seven inverters with a single switching front and equal stage delays d, x stands for e^(d/RC) and satisfies x⁷ − 2x⁶ + 1 = 0.
-/

open Real

namespace OutputChargingAndDelayPolynomialIn

/-- The output voltage u = 1 − (1 + a)e^(−t) satisfies the RC charging equation du/dt = 1 − u. -/
theorem rising_output_satisfies_charging_equation (t a : ℝ) (ht : 0 < t) (ha : 0 < a) :
    deriv (fun t ↦ 1 - (1 + a) * exp (-t)) t = 1 - (1 - (1 + a) * exp (-t)) := by
  have hder : HasDerivAt (fun t ↦ 1 - (1 + a) * exp (-t)) _ t :=
    ((hasDerivAt_id' _).fun_neg.exp.const_mul (1 + a)).const_sub 1
  rw [hder.deriv]
  ring

/-- The delay polynomial of the seven-stage ring, x⁷ − 2x⁶ + 1, is the product of x − 1 and a polynomial of degree six. -/
theorem seven_stage_delay_polynomial_factorization (x : ℝ) (hx : 0 < x) :
    x ^ 7 - 2 * x ^ 6 + 1 = (x - 1) * (x ^ 6 - x ^ 5 - x ^ 4 - x ^ 3 - x ^ 2 - x - 1) := by
  ring

end OutputChargingAndDelayPolynomialIn
